import Mathlib

/-!
# Breakdown time of a gate oxide as a function of the antenna ratio

A floating, initially uncharged conductor collects a constant current density J (ions plus escaping secondary electrons) from a plasma during a bias pulse. It rests on a gate oxide of thickness ds; the rest of it lies on a thicker field oxide of thickness dfs. The antenna ratio rp is the collecting area divided by the gate area. Both oxides have permittivity ε and breakdown field E_b, carry the same voltage, and do not leak. Edge fields and the charge induced by the plasma sheath are omitted.

By Gauss's law the gate oxide reaches E_b at the time (ε E_b/J)·(1 + (rp − 1)·ds/dfs)/rp. The theorems concern the dimensionless breakdown time (1 + (rp − 1)·ds/dfs)/rp, that is, this time in units of ε E_b/J. Here (rp − 1)·ds/dfs is the ratio of field oxide capacitance to gate capacitance.
-/

open Real

namespace BreakdownTimeOfAGateOxide

/-- For positive oxide thicknesses and antenna ratio, the dimensionless breakdown time is the sum of the thickness ratio ds/dfs and the term (1 − ds/dfs)/rp, which is inversely proportional to the antenna ratio. -/
theorem breakdown_time_eq_constant_plus_inverse_antenna_ratio_term (ds dfs rp : ℝ) (hds : 0 < ds) (hdfs : 0 < dfs) (hrp : 0 < rp) :
    (1 + (rp - 1) * ds / dfs) / rp = ds / dfs + (1 - ds / dfs) / rp := by
  field_simp
  ring

/-- For positive oxide thicknesses and antenna ratio, the derivative of the dimensionless breakdown time with respect to the antenna ratio rp, at fixed thicknesses, is −(1 − ds/dfs)/rp². -/
theorem deriv_breakdown_time_wrt_antenna_ratio (ds dfs rp : ℝ) (hds : 0 < ds) (hdfs : 0 < dfs) (hrp : 0 < rp) :
    deriv (fun rp ↦ (1 + (rp - 1) * ds / dfs) / rp) rp = (-(1 - ds / dfs)) / rp ^ 2 := by
  have hder : HasDerivAt (fun rp ↦ (1 + (rp - 1) * ds / dfs) / rp) _ rp :=
    (((((hasDerivAt_id' _).sub_const 1).mul_const ds).div_const dfs).const_add 1).fun_div (hasDerivAt_id' _) (by positivity)
  rw [hder.deriv]
  ring

end BreakdownTimeOfAGateOxide
